import Mathlib

/-!
# Neighbour exchange, Aboav–Weaire law and Lewis law for grains in a crystallised silicon film

Upright grains in a crystallised silicon film form a planar pattern without free edges, with three grains at every corner and a mean side number of 6. In a neighbour exchange, four different grains a, b, c and d take part: a and b lose their common side, and c and d gain a new common side. Their side numbers before the exchange are na, nb, nc and nd.

Two linear laws are premises. In the Aboav–Weaire law, the side number x of a grain times the mean side number of the neighbours of x-sided grains is linear in x, with slope 6 − g; s is the variance of the side number. In the Lewis law, the mean area of x-sided grains is linear in x and equals the mean area of all grains at x = 6; q is the side number at which this line reaches zero area.
-/

open Real

namespace NeighbourExchangeAboavWeaireLawAnd

/-- In a neighbour exchange, the contributions to the change in the sum of side number times mean neighbour side number add up to the change in the sum of squared side numbers. -/
theorem neighbour_sum_change_eq_square_sum_change (na nb nc nd : ℝ) (hna : 0 < na) (hnb : 0 < nb) (hnc : 0 < nc) (hnd : 0 < nd) :
    (-(na + nb)) - (na - 1) - (nb - 1) + nc + nd + (nc + 1) + (nd + 1) = (na - 1) ^ 2 - na ^ 2 + (nb - 1) ^ 2 - nb ^ 2 + (nc + 1) ^ 2 - nc ^ 2 + (nd + 1) ^ 2 - nd ^ 2 := by
  ring

/-- The line in x with slope 6 − g and the value 36 + s at x = 6 is the Aboav–Weaire form (6 − g)x + 6g + s. -/
theorem aboav_weaire_line_from_value_at_six (s g x : ℝ) (hs : 0 < s) (hg : 0 < g) (hx : 0 < x) :
    36 + s + (6 - g) * (x - 6) = (6 - g) * x + 6 * g + s := by
  ring

/-- The Lewis expression for the mean area of x-sided grains relative to that of all grains, 1 + (x − 6)/(6 − q), equals (x − q)/(6 − q). -/
theorem lewis_line_in_terms_of_zero_area_side_number (x q : ℝ) (hx : 0 < x) (hq : 0 < q) (hne : 6 - q ≠ 0) :
    1 + (x - 6) / (6 - q) = (x - q) / (6 - q) := by
  field_simp
  ring

/-- For g = −s/6, the Aboav–Weaire expression for the mean side number of the neighbours of x-sided grains equals 6 + s/6, whatever the value of x. -/
theorem aboav_weaire_neighbour_mean_constant_at_neg_sixth_variance (s x : ℝ) (hs : 0 < s) (hx : 0 < x) :
    6 - (-s) / 6 + (6 * ((-s) / 6) + s) / x = 6 + s / 6 := by
  ring

end NeighbourExchangeAboavWeaireLawAnd
